import Mathlib

/-!
# Final depth of a self-terminated etch and its apparent barrier

A vapour etches a metal surface with equivalent, independent sites. An active site releases atoms at rate kₑ and is permanently blocked at rate k_d, by independent Poisson processes. The number of atoms removed per site is then geometrically distributed, P(n) = (1−p)pⁿ with p = kₑ/(kₑ+k_d), and the final mean depth is proportional to kₑ/k_d. Both rates follow Arrhenius laws with temperature-independent barriers and prefactors, at fixed ligand occupancy θ.

In the generating-function theorem, u = kₑ, v = k_d, and z is the variable of the generating function Σ P(n)zⁿ. In the apparent-barrier theorem, u and v are instead the Arrhenius prefactors of removal and blocking, including θ, and B = 1/(k_BT). A1 and A2 are the energy barriers of removal and blocking, and y = k_BT is the thermal energy.
-/

open Real

namespace FinalDepthOfASelfTerminated

/-- The generating function (1−p)/(1−pz) with p = u/(u+v) has derivative u/v at z = 1. This derivative, the mean number of atoms removed per site, is thus the removal rate divided by the blocking rate. -/
theorem mean_atoms_removed_per_site_eq_rate_ratio (u v : ℝ) (hu : 0 < u) (hv : 0 < v) (hne : 1 - u * 1 / (u + v) ≠ 0) :
    deriv (fun z ↦ v / (u + v) / (1 - u * z / (u + v))) 1 = u / v := by
  have hder : HasDerivAt (fun z ↦ v / (u + v) / (1 - u * z / (u + v))) _ 1 :=
    (hasDerivAt_const _ (v / (u + v))).fun_div ((((hasDerivAt_id' _).const_mul u).div_const (u + v)).const_sub 1) (by positivity)
  rw [hder.deriv]
  grind

/-- The apparent barrier of the ratio of removal rate to blocking rate, defined as minus the derivative of its logarithm with respect to B = 1/(k_BT), equals the removal barrier minus the blocking barrier, A1 − A2. -/
theorem apparent_barrier_of_rate_ratio_eq_barrier_difference (u v B A1 A2 : ℝ) (hu : 0 < u) (hv : 0 < v) (hB : 0 < B) (hA1 : 0 < A1) (hA2 : 0 < A2) :
    -deriv (fun B ↦ log (u * exp ((-B) * A1) / (v * exp ((-B) * A2)))) B = A1 - A2 := by
  have hder : HasDerivAt (fun B ↦ log (u * exp ((-B) * A1) / (v * exp ((-B) * A2)))) _ B :=
    ((((hasDerivAt_id' _).fun_neg.mul_const A1).exp.const_mul u).fun_div (((hasDerivAt_id' _).fun_neg.mul_const A2).exp.const_mul v) (by positivity)).log (by positivity)
  rw [hder.deriv]
  field_simp
  ring

/-- The logarithm of exp(−(A1 − A2)/y), the temperature-dependent factor of the final depth, has derivative (A1 − A2)/y² with respect to the thermal energy y = k_BT. -/
theorem log_depth_factor_deriv_wrt_thermal_energy (A1 A2 y : ℝ) (hA1 : 0 < A1) (hA2 : 0 < A2) (hy : 0 < y) :
    deriv (fun y ↦ log (exp ((-(A1 - A2)) / y))) y = (A1 - A2) / y ^ 2 := by
  have hder : HasDerivAt (fun y ↦ log (exp ((-(A1 - A2)) / y))) _ y :=
    ((hasDerivAt_const _ (-(A1 - A2))).fun_div (hasDerivAt_id' _) (by positivity)).exp.log (by positivity)
  rw [hder.deriv]
  field_simp
  ring

end FinalDepthOfASelfTerminated
